import Mathlib

/-!
# Recombination through interface traps in a gated diode

Traps at a forward-biased gated interface exchange electrons and holes with both bands. Carriers obey Boltzmann statistics. v is the forward bias in units of kT/q, a = exp(−v/2), and u is the surface potential in the same units, measured from where the electron density nn equals the hole density pp. ni is the intrinsic density, Nt the trap density per area. cn and cp are the electron and hole capture coefficients, cc = √(cn·cp), lam = ½ ln(cn/cp). eta is the trap level minus the intrinsic level, divided by kT; cn·n1 and cp·p1 are the emission coefficients. occ (midgap level, cn = cp) and occg (general) are the electron-filled trap fractions. As a model assumption, a surface-potential offset x from the recombination peak changes the semiconductor part of the gate voltage by mm·x + kap·x², with linear and quadratic coefficients mm and kap.
-/

open Real

namespace RecombinationThroughInterfaceTrapsInA

/-- For midgap traps with equal capture coefficients and filled fraction occ, the net electron capture rate per trap equals the net hole capture rate per trap. -/
theorem electron_capture_eq_hole_capture (u v ni cc nn pp occ : ℝ) (hv : 0 < v) (hni : 0 < ni) (hcc : 0 < cc)
    (enn : nn = ni * exp (v / 2 + u)) (epp : pp = ni * exp (v / 2 - u))
    (eocc : occ = (nn + ni) / (nn + pp + 2 * ni)) :
    cc * (nn * (1 - occ) - ni * occ) = cc * (pp * occ - ni * (1 - occ)) := by
  subst eocc epp enn
  field_simp
  ring

/-- Where the surface electron and hole densities are equal, midgap traps with equal capture coefficients have a net electron capture rate per area of (Nt·cc·ni/2)·(exp(v/2) − 1). -/
theorem net_capture_rate_at_equal_densities (v ni cc Nt : ℝ) (hv : 0 < v) (hni : 0 < ni) (hcc : 0 < cc) (hNt : 0 < Nt) :
    Nt * cc * (ni * exp (v / 2 + 0) * (1 - (ni * exp (v / 2 + 0) + ni) / (ni * exp (v / 2 + 0) + ni * exp (v / 2 - 0) + 2 * ni)) - ni * ((ni * exp (v / 2 + 0) + ni) / (ni * exp (v / 2 + 0) + ni * exp (v / 2 - 0) + 2 * ni))) = Nt * cc * ni / 2 * (exp (v / 2) - 1) := by
  field_simp
  ring

/-- The finite-bias line shape (1 + a)/(cosh u + a) minus the sech curve 1/cosh u equals a·(cosh u − 1)/(cosh u·(cosh u + a)). -/
theorem finite_bias_line_shape_sub_sech (u a : ℝ) (ha : 0 < a) :
    (1 + a) / (cosh u + a) - 1 / cosh u = a * (cosh u - 1) / (cosh u * (cosh u + a)) := by
  field_simp
  ring

/-- For any trap level and any ratio of capture coefficients, the net electron capture rate per trap at filled fraction occg is cn·cp·(nn·pp − ni²)/(cn·(nn + n1) + cp·(pp + p1)). -/
theorem net_electron_capture_rate_general_trap (u lam eta v ni cc cn cp n1 nn p1 pp occg : ℝ) (hv : 0 < v) (hni : 0 < ni) (hcc : 0 < cc)
    (ecn : cn = cc * exp lam) (ecp : cp = cc * exp (-lam)) (en1 : n1 = ni * exp eta)
    (enn : nn = ni * exp (v / 2 + u)) (ep1 : p1 = ni * exp (-eta))
    (epp : pp = ni * exp (v / 2 - u))
    (eoccg : occg = (cn * nn + cp * p1) / (cn * (nn + n1) + cp * (pp + p1))) :
    cn * (nn * (1 - occg) - n1 * occg) = cn * cp * (nn * pp - ni ^ 2) / (cn * (nn + n1) + cp * (pp + p1)) := by
  subst eoccg epp ep1 enn en1 ecp ecn
  simp only [Real.exp_add, Real.exp_sub, Real.exp_neg]
  field_simp
  ring

/-- In the quadratic model, the semiconductor part of the gate voltage differs by 2·mm·x between the surface-potential offsets x and −x, whatever the value of kap. -/
theorem quadratic_term_cancels_between_opposite_offsets (x kap mm : ℝ) (hx : 0 < x) (hkap : 0 < kap) (hmm : 0 < mm) :
    mm * x + kap * x ^ 2 - (mm * (-x) + kap * (-x) ^ 2) = 2 * mm * x := by
  ring

end RecombinationThroughInterfaceTrapsInA
